import Mathlib

/-!
# Hopping conduction: second-order correction from the field-induced shift of wells and barriers

Independent classical carriers of charge magnitude q hop between wells of a mirror-symmetric periodic potential with period A and barrier height Eb. A field F adds −gx, where g = qF; th is the thermal energy kT. Rates follow harmonic transition-state theory. The usual sinh hopping law keeps minima and maxima at their zero-field positions; letting them move multiplies the current by a factor R.

Kw and Kb are the magnitudes of the zero-field curvatures at the well bottom and barrier top; L is the fourth derivative at the well bottom. The following are taken as given. To second order in g, ln R = −g²[(1/Kw + 1/Kb)/(2·th) − L/(4Kw³)]. For the cosine potential (Eb/2)(1 − cos(2πx/A)), Kw = Kb = 2π²Eb/A² and L = −(2π/A)²Kw.

The reduced variables are bs = Eb/th, us = gA/(2·th) and f = gA/(πEb) = 2·us/(π·bs). The theorems verify algebraic steps.
-/

open Real

namespace HoppingConductionSecondOrderCorrectionFrom

/-- The tilted parabolic well Kw·x²/2 − gx has the energy −g²/(2Kw) at x = g/Kw, the position of its shifted minimum. -/
theorem tilted_well_energy_at_shifted_minimum (g Kw : ℝ) (hg : 0 < g) (hKw : 0 < Kw) :
    Kw * (g / Kw) ^ 2 / 2 - g * (g / Kw) = (-g ^ 2) / (2 * Kw) := by
  field_simp
  ring

/-- The tilted parabolic barrier −Kb·y²/2 − gy, with position y and energy measured from the point where the zero-field maximum lay, has the energy g²/(2Kb) at y = −g/Kb, the position of its shifted maximum. -/
theorem tilted_barrier_energy_at_shifted_maximum (g Kb : ℝ) (hg : 0 < g) (hKb : 0 < Kb) :
    (-Kb) * ((-g) / Kb) ^ 2 / 2 - g * ((-g) / Kb) = g ^ 2 / (2 * Kb) := by
  field_simp
  ring

/-- With the curvatures and the fourth derivative of the cosine potential inserted, the second-order expression for ln R equals −(Eb/(2·th) + 1/4)·f², where f = gA/(πEb). -/
theorem cosine_second_order_correction_in_reduced_field (g A Eb th : ℝ) (hg : 0 < g) (hA : 0 < A) (hEb : 0 < Eb) (hth : 0 < th) :
    (-g ^ 2) * (2 / (2 * π ^ 2 * Eb / A ^ 2) / (2 * th) + (2 * π / A) ^ 2 / (4 * (2 * π ^ 2 * Eb / A ^ 2) ^ 2)) = (-(Eb / (2 * th) + 1 / 4)) * (g * A / (π * Eb)) ^ 2 := by
  field_simp

/-- With f = 2·us/(π·bs), the magnitude (bs/2 + 1/4)·f² of the second-order term of ln R for the cosine potential equals (2·bs + 1)/(π²·bs²) times us², where us is the argument of the sinh in the hopping law. -/
theorem cosine_second_order_correction_in_sinh_argument (bs us : ℝ) (hbs : 0 < bs) (hus : 0 < us) :
    (bs / 2 + 1 / 4) * (2 * us / (π * bs)) ^ 2 = (2 * bs + 1) / (π ^ 2 * bs ^ 2) * us ^ 2 := by
  ring

end HoppingConductionSecondOrderCorrectionFrom
